import Mathlib

/-!
# Filtered and projected width of a silicon line in a grating coupler

An isolated line of half-width h, with design density 1 in silicon and 0 in void, is smoothed by a normalised triangular filter of radius R. Silicon remains where the filtered density is at least a threshold: 1/2 for the nominal design, q for the eroded one.

In the first theorem, s = √(1 − q). A line that just survives erosion has central filtered density q, which gives h/R = 1 − s. For 1/2 ≤ q ≤ 3/4, its squared nominal half-width in units of R is q − 1/2 = 1/2 − s².

In the second theorem, x is the filter radius R, and d is the distance from a point inside the drawn line to one edge. For 0 < d < x, the silicon on that side contributes d/x − d²/(2x²) to the filtered density at the point.
-/

open Real

namespace FilteredAndProjectedWidthOfA

/-- For s > 0, the squared drawn half-width (1 − s)² minus the expression 1/2 − s² for the squared nominal half-width, both in units of the filter radius, equals 2(s − 1/2)². -/
theorem drawn_minus_nominal_half_width_squared (s : ℝ) (hs : 0 < s) :
    (1 - s) ^ 2 - (1 / 2 - s ^ 2) = 2 * (s - 1 / 2) ^ 2 := by
  ring

/-- At a fixed distance d > 0 to the edge, the derivative of the one-sided density expression d/x − d²/(2x²) with respect to the filter radius x > 0 is −(d/x²)(1 − d/x). -/
theorem deriv_one_sided_density_wrt_filter_radius (x d : ℝ) (hx : 0 < x) (hd : 0 < d) :
    deriv (fun x ↦ d / x - d ^ 2 / (2 * x ^ 2)) x = (-(d / x ^ 2)) * (1 - d / x) := by
  have hder : HasDerivAt (fun x ↦ d / x - d ^ 2 / (2 * x ^ 2)) _ x :=
    ((hasDerivAt_const _ d).fun_div (hasDerivAt_id' _) (by positivity)).fun_sub ((hasDerivAt_const _ (d ^ 2)).fun_div (((hasDerivAt_id' _).fun_pow 2).const_mul 2) (by positivity))
  rw [hder.deriv]
  field_simp
  ring

end FilteredAndProjectedWidthOfA
